import Mathlib

/-!
# Runaway of the polarisation in a ferroelectric film under a rising field

A uniformly polarised ferroelectric film with polarisation P and free energy density G = −aP²/2 + bP⁴/4 obeys the Landau–Khalatnikov equation g·dP/dt = E − G′(P), with a, b, g positive. The field E rises at constant rate R. The negative branch loses stability at time t = 0, at P = −p, where p = √(a/(3b)). With k = 3bp, x₀ = (gR/k²)^(1/3) and τ = (g²/(kR))^(1/3), the scaled polarisation y = (P+p)/x₀ and scaled time s = t/τ satisfy dy/ds = s + y² − εy³, where ε = x₀/(3p). The polarisation crosses zero at y = 1/(3ε). During the runaway at large y on a slow ramp, the term s is neglected, leaving ds/dy = 1/(y²(1−εy)). In the theorems, vv is y, both ww and es are ε, and log is the natural logarithm of the absolute value.
-/

open Real

namespace RunawayOfThePolarisationInA

/-- For positive y and ε with εy ≠ 1, the derivative of −1/y + ε·log(y/(1 − εy)) with respect to y is 1/(y²(1 − εy)), the scaled time per unit scaled polarisation in the runaway approximation. -/
theorem runaway_time_antiderivative (vv ww : ℝ) (hvv : 0 < vv) (hww : 0 < ww) (hne : 1 - ww * vv ≠ 0)
    (hne1 : vv ^ 2 * (1 - ww * vv) ≠ 0) :
    deriv (fun vv ↦ (-1) / vv + ww * log (vv / (1 - ww * vv))) vv = 1 / (vv ^ 2 * (1 - ww * vv)) := by
  have hder : HasDerivAt (fun vv ↦ (-1) / vv + ww * log (vv / (1 - ww * vv))) _ vv :=
    ((hasDerivAt_const _ (-1)).fun_div (hasDerivAt_id' _) (by positivity)).fun_add ((((hasDerivAt_id' _).fun_div (((hasDerivAt_id' _).const_mul ww).const_sub 1) hne).log (by positivity)).const_mul ww)
  rw [hder.deriv]
  grind

/-- For ε > 0, the expression −1/y + ε·log(y/(1 − εy)), which is the scaled time in the runaway approximation up to an integration constant, equals ε·(log(1/(2ε)) − 3) at y = 1/(3ε), where the polarisation crosses zero. -/
theorem runaway_time_antiderivative_at_zero_polarisation (es : ℝ) (hes : 0 < es) (hne : 1 - es * (1 / (3 * es)) ≠ 0) :
    (-1) / (1 / (3 * es)) + es * log (1 / (3 * es) / (1 - es * (1 / (3 * es)))) = es * (log (1 / (2 * es)) - 3) := by
  field_simp
  ring

end RunawayOfThePolarisationInA
